import Mathlib

/-!
# Electrosorption valency in a model of two capacitors in series

Ions of charge number zs adsorb on a metal, each passing lm electrons to it. Metal, adsorbate and outer Helmholtz plane are uniformly charged planes, with no potential drop beyond the last. The inner and outer gaps have constant capacitances per area k1 and k2, in series Ks; gs (also gp) is k1/(k1+k2). With equal absolute permittivity ea in both gaps, adsorbate and outer plane lie at distances xa and xb from the metal. Per area, G is the molar adsorbed amount, Qs the charge supplied through the wire and ss the free metal charge. Fs is the Faraday constant, qs = (zs+lm)·Fs the adsorbate's molar charge. Edrop and Es are the metal potential relative to the outer plane. ls (also ll) is the electrosorption valency without solvent dipoles, zs·gs−lm·(1−gs). Solvent dipoles lower the potential by dd·G at fixed Qs.
-/

open Real

namespace ElectrosorptionValencyInAModelOf

/-- For equal permittivities, the inner capacitance divided by the sum of both capacitances equals the width of the outer gap divided by the distance from the metal to the outer plane. -/
theorem capacitance_fraction_eq_distance_fraction (ea xa xb : ℝ) (hea : 0 < ea) (hxa : 0 < xa) (hxb : 0 < xb)
    (hne : ea / xa + ea / (xb - xa) ≠ 0) (hne1 : xb - xa ≠ 0) :
    ea / xa / (ea / xa + ea / (xb - xa)) = (xb - xa) / xb := by
  grind

/-- For equal permittivities, the series capacitance per area of the two gaps is the permittivity divided by the distance from the metal to the outer plane. -/
theorem series_capacitance_eq_permittivity_div_total_distance (ea xa xb : ℝ) (hea : 0 < ea) (hxa : 0 < xa) (hxb : 0 < xb)
    (hne : ea / xa + ea / (xb - xa) ≠ 0) (hne1 : xb - xa ≠ 0) :
    ea / xa * (ea / (xb - xa)) / (ea / xa + ea / (xb - xa)) = ea / xb := by
  grind

/-- At fixed adsorbed amount, the derivative of the field energy of the two gaps with respect to the wire charge is the potential drop from the metal to the outer plane. -/
theorem deriv_field_energy_wrt_wire_charge_eq_potential_drop (k1 k2 G Fs Qs zs lm qs ss Edrop : ℝ) (hk1 : 0 < k1) (hk2 : 0 < k2) (hG : 0 < G)
    (hFs : 0 < Fs) (hQs : 0 < Qs) (eqs : qs = (zs + lm) * Fs) (ess : ss = Qs - lm * Fs * G)
    (eEdrop : Edrop = ss / k1 + (ss + qs * G) / k2) :
    deriv (fun Qs ↦ (Qs - lm * Fs * G) ^ 2 / (2 * k1) + (Qs - lm * Fs * G + (zs + lm) * Fs * G) ^ 2 / (2 * k2)) Qs = Edrop := by
  subst eEdrop ess eqs
  have hder : HasDerivAt (fun Qs ↦ (Qs - lm * Fs * G) ^ 2 / (2 * k1) + (Qs - lm * Fs * G + (zs + lm) * Fs * G) ^ 2 / (2 * k2)) _ Qs :=
    ((((hasDerivAt_id' _).sub_const (lm * Fs * G)).fun_pow 2).div_const (2 * k1)).fun_add (((((hasDerivAt_id' _).sub_const (lm * Fs * G)).add_const ((zs + lm) * Fs * G)).fun_pow 2).div_const (2 * k2))
  rw [hder.deriv]
  ring

/-- When the wire charge is −zs·Fs·G, so that the outer plane carries no charge, the potential drop across the two gaps is −(zs − ls)·Fs·G/Ks. -/
theorem potential_drop_at_uncharged_outer_plane (k1 k2 G Fs zs lm Ks gs ls : ℝ) (hk1 : 0 < k1) (hk2 : 0 < k2) (hG : 0 < G) (hFs : 0 < Fs)
    (eKs : Ks = k1 * k2 / (k1 + k2)) (egs : gs = k1 / (k1 + k2))
    (els : ls = zs * gs - lm * (1 - gs)) :
    ((-zs) * Fs * G - lm * Fs * G) / k1 + ((-zs) * Fs * G - lm * Fs * G + (zs + lm) * Fs * G) / k2 = (-(zs - ls)) * Fs * G / Ks := by
  subst els egs eKs
  field_simp
  ring

/-- The charge number minus the electrosorption valency, divided by the series capacitance, equals the charge number left on the adsorbed ion divided by the inner capacitance. -/
theorem valency_difference_div_series_capacitance (k1 k2 zs lm Ks gs ls : ℝ) (hk1 : 0 < k1) (hk2 : 0 < k2) (eKs : Ks = k1 * k2 / (k1 + k2))
    (egs : gs = k1 / (k1 + k2)) (els : ls = zs * gs - lm * (1 - gs)) :
    (zs - ls) / Ks = (zs + lm) / k1 := by
  subst els egs eKs
  field_simp
  ring

/-- The term qs²·G/(k1 + k2) of the electrochemical potential equals Fs²·(zs − ls)²·G/Ks times gs/(1 − gs). -/
theorem adsorbate_charge_term_in_terms_of_valency (k1 k2 G Fs zs lm Ks gs ls qs : ℝ) (hk1 : 0 < k1) (hk2 : 0 < k2) (hG : 0 < G)
    (hFs : 0 < Fs) (hne : 1 - gs ≠ 0) (eKs : Ks = k1 * k2 / (k1 + k2))
    (egs : gs = k1 / (k1 + k2)) (els : ls = zs * gs - lm * (1 - gs))
    (eqs : qs = (zs + lm) * Fs) :
    qs ^ 2 * G / (k1 + k2) = Fs ^ 2 * (zs - ls) ^ 2 * G / Ks * gs / (1 - gs) := by
  subst eqs els egs eKs
  grind

/-- At fixed electrosorption valency ll, the number of transferred electrons (zs·gp − ll)/(1 − gp) has the derivative (zs − ll)/(1 − gp)² with respect to gp. -/
theorem deriv_charge_transfer_wrt_capacitance_fraction (gp zs ll : ℝ) (hgp : 0 < gp) (hne : 1 - gp ≠ 0) (hne1 : (1 - gp) ^ 2 ≠ 0) :
    deriv (fun gp ↦ (zs * gp - ll) / (1 - gp)) gp = (zs - ll) / (1 - gp) ^ 2 := by
  have hder : HasDerivAt (fun gp ↦ (zs * gp - ll) / (1 - gp)) _ gp :=
    (((hasDerivAt_id' _).const_mul zs).sub_const ll).fun_div ((hasDerivAt_id' _).const_sub 1) hne
  rw [hder.deriv]
  ring

/-- With the solvent dipoles included, minus the derivative of the wire charge with respect to the adsorbed amount at fixed potential, divided by the Faraday constant, is ls − Ks·dd/Fs. -/
theorem electrosorption_valency_with_solvent_dipoles (k1 k2 G Fs Es dd zs lm Ks gs ls : ℝ) (hk1 : 0 < k1) (hk2 : 0 < k2) (hG : 0 < G)
    (hFs : 0 < Fs) (hEs : 0 < Es) (hdd : 0 < dd) (eKs : Ks = k1 * k2 / (k1 + k2))
    (egs : gs = k1 / (k1 + k2)) (els : ls = zs * gs - lm * (1 - gs)) :
    (-deriv (fun G ↦ k1 * k2 / (k1 + k2) * (Es + dd * G) - (zs * (k1 / (k1 + k2)) - lm * (1 - k1 / (k1 + k2))) * Fs * G) G) / Fs = ls - Ks * dd / Fs := by
  subst els egs eKs
  have hder : HasDerivAt (fun G ↦ k1 * k2 / (k1 + k2) * (Es + dd * G) - (zs * (k1 / (k1 + k2)) - lm * (1 - k1 / (k1 + k2))) * Fs * G) _ G :=
    ((((hasDerivAt_id' _).const_mul dd).const_add Es).const_mul (k1 * k2 / (k1 + k2))).fun_sub ((hasDerivAt_id' _).const_mul ((zs * (k1 / (k1 + k2)) - lm * (1 - k1 / (k1 + k2))) * Fs))
  rw [hder.deriv]
  field_simp
  ring

end ElectrosorptionValencyInAModelOf
